import Mathlib

/-!
# Triethylaluminium: the β-elimination fraction and the error from counting butane as one ethyl group

Ethyl groups leave triethylaluminium by β-elimination (giving ethene and Al–H) or by homolysis. All radicals end in pairs, combining to butane or disproportionating to ethene and ethane; there are no other sources or sinks. sE, sA, sB are the moles of ethene, ethane, butane formed. The true fraction of released groups lost by elimination is fR = (sE − sA)/(sE + sA + 2·sB). The wrong fraction fW divides by sE + sA + sB instead, counting butane as one ethyl group.

sq is the ratio of the disproportionation to the combination rate constant, assumed constant, and sa = 1 + 2·sq. g is the true elimination fraction taken as a variable, and gW the corresponding wrong fraction. gE, gA, gB are the moles of ethene, ethane, butane per mole of ethyl groups released.
-/

open Real

namespace TriethylaluminiumTheEliminationFractionAndThe

/-- When ethene is formed but no ethane or butane, the wrong formula gives an elimination fraction of 1. -/
theorem wrong_fraction_eq_one_without_homolysis (sE : ℝ) (hsE : 0 < sE) (hne : sE + 0 + 0 ≠ 0) :
    (sE - 0) / (sE + 0 + 0) = 1 := by
  field_simp
  ring

/-- When ethene and ethane are formed in equal amounts, the wrong formula gives an elimination fraction of 0. -/
theorem wrong_fraction_eq_zero_without_elimination (sA sB : ℝ) (hsA : 0 < sA) (hsB : 0 < sB) :
    (sA - sA) / (sA + sA + sB) = 0 := by
  ring

/-- The carbon in the three hydrocarbons exceeds the carbon supplied by sE + sA + sB moles of ethyl groups by 2·sB moles. -/
theorem wrong_count_carbon_surplus_two_per_butane (sE sA sB : ℝ) (hsE : 0 < sE) (hsA : 0 < sA) (hsB : 0 < sB) :
    2 * sE + 2 * sA + 4 * sB - 2 * (sE + sA + sB) = 2 * sB := by
  ring

/-- The hydrogen in the three hydrocarbons, together with the sE − sA moles left on aluminium, exceeds the hydrogen supplied by sE + sA + sB moles of ethyl groups by 5·sB moles. -/
theorem wrong_count_hydrogen_surplus_five_per_butane (sE sA sB : ℝ) (hsE : 0 < sE) (hsA : 0 < sA) (hsB : 0 < sB) :
    4 * sE + 6 * sA + 10 * sB + (sE - sA) - 5 * (sE + sA + sB) = 5 * sB := by
  ring

/-- The wrong fraction equals the true fraction multiplied by one plus the mole fraction of butane among the three hydrocarbons. -/
theorem wrong_fraction_eq_true_times_one_add_butane_share (sE sA sB fR fW : ℝ) (hsE : 0 < sE) (hsA : 0 < sA) (hsB : 0 < sB)
    (efR : fR = (sE - sA) / (sE + sA + 2 * sB)) (efW : fW = (sE - sA) / (sE + sA + sB)) :
    fW = fR * (1 + sB / (sE + sA + sB)) := by
  subst efW efR
  field_simp
  ring

/-- With the yields gB = (1 − g)/(2(1 + sq)), gA = sq·gB and gE = g + gA, counting butane twice gives exactly one mole of ethyl groups per mole released. -/
theorem yields_account_for_all_released_ethyl_groups (sq g gB gA gE : ℝ) (hsq : 0 < sq) (hg : 0 < g) (egB : gB = (1 - g) / (2 * (1 + sq)))
    (egA : gA = sq * gB) (egE : gE = g + gA) :
    gE + gA + 2 * gB = 1 := by
  subst egE egA egB
  field_simp
  ring

/-- Applied to the yields for elimination fraction g and termination ratio sq, the formula that counts butane twice returns g. -/
theorem correct_formula_recovers_true_fraction (sq g gB gA gE : ℝ) (hsq : 0 < sq) (hg : 0 < g) (hne : gE + gA + 2 * gB ≠ 0)
    (egB : gB = (1 - g) / (2 * (1 + sq))) (egA : gA = sq * gB) (egE : gE = g + gA) :
    (gE - gA) / (gE + gA + 2 * gB) = g := by
  subst egE egA egB
  grind

/-- For elimination fraction g and termination ratio sq, the total amount of hydrocarbon per mole of ethyl groups released is (1 + 2·sq + g)/(2 + 2·sq). -/
theorem total_hydrocarbon_per_released_ethyl_group (sq g gB gA gE : ℝ) (hsq : 0 < sq) (hg : 0 < g) (egB : gB = (1 - g) / (2 * (1 + sq)))
    (egA : gA = sq * gB) (egE : gE = g + gA) :
    gE + gA + gB = (1 + 2 * sq + g) / (2 + 2 * sq) := by
  subst egE egA egB
  field_simp
  ring

/-- Applied to the yields for elimination fraction g and termination ratio sq, the formula that counts butane once returns (2 + 2·sq)·g/(1 + 2·sq + g). -/
theorem wrong_fraction_from_true_fraction_and_termination_ratio (sq g gB gA gE : ℝ) (hsq : 0 < sq) (hg : 0 < g) (hne : gE + gA + gB ≠ 0)
    (egB : gB = (1 - g) / (2 * (1 + sq))) (egA : gA = sq * gB) (egE : gE = g + gA) :
    (gE - gA) / (gE + gA + gB) = (2 + 2 * sq) * g / (1 + 2 * sq + g) := by
  subst egE egA egB
  grind

/-- The wrong fraction gW = (sa + 1)·g/(sa + g) has the absolute error gW − g = g(1 − g)/(sa + g). -/
theorem absolute_error_of_wrong_fraction (sa g gW : ℝ) (hsa : 0 < sa) (hg : 0 < g) (egW : gW = (sa + 1) * g / (sa + g)) :
    gW - g = g * (1 - g) / (sa + g) := by
  subst egW
  field_simp
  ring

/-- For positive sa and g, the derivative of the relative error (gW − g)/g with respect to the true fraction g, at fixed sa, is −(1 + sa)/(sa + g)². -/
theorem derivative_of_relative_error (sa g : ℝ) (hsa : 0 < sa) (hg : 0 < g) :
    deriv (fun g ↦ ((sa + 1) * g / (sa + g) - g) / g) g = (-(1 + sa)) / (sa + g) ^ 2 := by
  have hder : HasDerivAt (fun g ↦ ((sa + 1) * g / (sa + g) - g) / g) _ g :=
    ((((hasDerivAt_id' _).const_mul (sa + 1)).fun_div ((hasDerivAt_id' _).const_add sa) (by positivity)).fun_sub (hasDerivAt_id' _)).fun_div (hasDerivAt_id' _) (by positivity)
  rw [hder.deriv]
  field_simp
  ring

/-- For positive sa and g, the derivative of the absolute error gW − g with respect to the true fraction g, at fixed sa, is (sa − 2·sa·g − g²)/(sa + g)². -/
theorem derivative_of_absolute_error (sa g : ℝ) (hsa : 0 < sa) (hg : 0 < g) :
    deriv (fun g ↦ (sa + 1) * g / (sa + g) - g) g = (sa - 2 * sa * g - g ^ 2) / (sa + g) ^ 2 := by
  have hder : HasDerivAt (fun g ↦ (sa + 1) * g / (sa + g) - g) _ g :=
    (((hasDerivAt_id' _).const_mul (sa + 1)).fun_div ((hasDerivAt_id' _).const_add sa) (by positivity)).fun_sub (hasDerivAt_id' _)
  rw [hder.deriv]
  field_simp
  ring

end TriethylaluminiumTheEliminationFractionAndThe
